# The Powers–Størmer inequality for positive semidefinite matrices

A simulation in a finite basis returns a density matrix $\sigma$ that approximates the exact $\rho$ with a known error $\varepsilon$ in trace norm. Suppose the next step is to purify the state, that is, to form the unit vector $|\Psi_\sigma\rangle=\sum_{ij}(\sqrt\sigma)_{ij}\,|i\rangle|j\rangle$ on a doubled space. The distance between $|\Psi_\sigma\rangle$ and $|\Psi_\rho\rangle$ is the Frobenius distance of the two square roots, and the inequality bounds it by $\sqrt\varepsilon$, with no factor depending on the dimension or on the smallest eigenvalue. All matrices are finite and square, so the result is narrower than the operator inequality on an infinite-dimensional space that bears the same name.

## Matrices, norms and states

In Lean 4 with Mathlib:

```lean
import Mathlib

open Matrix
open scoped ComplexOrder MatrixOrder

namespace PowersStormer

noncomputable section

variable {n : Type*} [Fintype n] [DecidableEq n]
```

The finite type `n` labels the basis states, and $N$ is their number. Operators are `Matrix n n ℂ`, and `Wᴴ` is the adjoint $W^\dagger$. With `ComplexOrder`, $0\le z$ means that $z$ is real and nonnegative. With `MatrixOrder`, $0\le A$ means that $A$ is positive semidefinite.

```lean
/-- Trace norm of a Hermitian matrix: the sum of the absolute values of its eigenvalues. -/
def traceNorm {M : Matrix n n ℂ} (hM : M.IsHermitian) : ℝ := ∑ i, |hM.eigenvalues i|
```

For Hermitian $M$ with eigenvalues $\lambda_i$, counted with multiplicity, $\|M\|_1=\sum_i|\lambda_i|$. The argument of `traceNorm` is `hM`, the proof that $M$ is Hermitian, because Mathlib attaches real eigenvalues to that proof. There is no factor $\tfrac12$, so the usual trace distance of two states is half of this number.

A different definition, $\operatorname{tr}\sqrt{M^\dagger M}$, the sum of singular values, would apply to every matrix and agree with this one when $M$ is Hermitian. The statements would then lose their Hermiticity arguments, at the price of a further lemma relating singular values to $|\lambda_i|$.

```lean
/-- Squared Frobenius norm: the sum of the squared moduli of all entries. -/
def frobSq (X : Matrix n n ℂ) : ℝ := ∑ i, ∑ j, ‖X i j‖ ^ 2
```

This is $\|X\|_F^2=\sum_{ij}|X_{ij}|^2$; on a complex number, `‖X i j‖` is the modulus.

```lean
/-- A density matrix is positive semidefinite with unit trace. -/
def IsDensity (ρ : Matrix n n ℂ) : Prop := ρ.PosSemidef ∧ ρ.trace = 1
```

A state satisfies $\rho\ge0$ and $\operatorname{tr}\rho=1$. In Mathlib `PosSemidef` includes Hermiticity.

## Diagonal entries in an arbitrary basis

```lean
/-- A Hermitian matrix is brought to the diagonal matrix of its eigenvalues by a unitary `W`. -/
theorem spectral {M : Matrix n n ℂ} (hM : M.IsHermitian) :
    ∃ W : Matrix n n ℂ, W * Wᴴ = 1 ∧
      M = W * diagonal (fun i => (hM.eigenvalues i : ℂ)) * Wᴴ ∧
      Wᴴ * M * W = diagonal (fun i => (hM.eigenvalues i : ℂ)) := by
  obtain ⟨W, h1, h3⟩ : ∃ W : Matrix n n ℂ, Wᴴ * W = 1 ∧
      M = W * diagonal (fun i => (hM.eigenvalues i : ℂ)) * Wᴴ := by
    refine ⟨(hM.eigenvectorUnitary : Matrix n n ℂ),
      mem_unitaryGroup_iff'.1 hM.eigenvectorUnitary.2, ?_⟩
    have h := hM.spectral_theorem
    exact h
  refine ⟨W, mul_eq_one_comm.1 h1, h3, (congrArg (fun Y => Wᴴ * Y * W) h3).trans ?_⟩
  calc Wᴴ * (W * diagonal (fun i => (hM.eigenvalues i : ℂ)) * Wᴴ) * W
      = (Wᴴ * W) * diagonal (fun i => (hM.eigenvalues i : ℂ)) * (Wᴴ * W) := by
        simp only [Matrix.mul_assoc]
    _ = _ := by rw [h1, Matrix.one_mul, Matrix.mul_one]
```

With $\Lambda=\operatorname{diag}(\lambda_i)$, there is a $W$ with $WW^\dagger=1$, $M=W\Lambda W^\dagger$ and $W^\dagger MW=\Lambda$. The proof takes $W$ from `hM.eigenvectorUnitary` and the factorisation from `hM.spectral_theorem`. For square matrices `mul_eq_one_comm` turns $W^\dagger W=1$ into $WW^\dagger=1$, `congrArg` multiplies the factorisation by $W^\dagger$ on the left and $W$ on the right, and the `calc` block reduces the product to $\Lambda$.

```lean
/-- In the orthonormal basis given by any unitary `U`, the moduli of the diagonal entries of a
Hermitian matrix sum to at most its trace norm. -/
theorem sum_norm_diag_le {M : Matrix n n ℂ} (hM : M.IsHermitian) (U : Matrix n n ℂ)
    (hU : U * Uᴴ = 1) : ∑ i, ‖(Uᴴ * M * U) i i‖ ≤ traceNorm hM := by
  have key : ∀ (X : Matrix n n ℂ) (d : n → ℝ), X * Xᴴ = 1 →
      ∑ i, ‖(Xᴴ * diagonal (fun j => (d j : ℂ)) * X) i i‖ ≤ ∑ j, |d j| := by
    intro X d hX
    -- rows of a unitary are normalised
    have row : ∀ j, ∑ i, ‖X j i‖ ^ 2 = 1 := by
      intro j
      have h := congrFun (congrFun hX j) j
      rw [Matrix.mul_apply, Matrix.one_apply_eq] at h
      have h' : ((∑ i, ‖X j i‖ ^ 2 : ℝ) : ℂ) = 1 := by
        refine Eq.trans ?_ h
        push_cast
        refine Finset.sum_congr rfl fun i _ => ?_
        rw [conjTranspose_apply, Complex.star_def, Complex.mul_conj']
      exact_mod_cast h'
    calc ∑ i, ‖(Xᴴ * diagonal (fun j => (d j : ℂ)) * X) i i‖
        ≤ ∑ i, ∑ j, |d j| * ‖X j i‖ ^ 2 := by
          refine Finset.sum_le_sum fun i _ => ?_
          rw [Matrix.mul_apply]
          refine (norm_sum_le _ _).trans (le_of_eq (Finset.sum_congr rfl fun j _ => ?_))
          rw [mul_diagonal, conjTranspose_apply, norm_mul, norm_mul, norm_star,
            Complex.norm_real, Real.norm_eq_abs]
          ring
      _ = ∑ j, |d j| := by
          rw [Finset.sum_comm]
          refine Finset.sum_congr rfl fun j _ => ?_
          rw [← Finset.mul_sum, row, mul_one]
  obtain ⟨W, h2, h3, -⟩ := spectral hM
  have e : Uᴴ * M * U = (Wᴴ * U)ᴴ * diagonal (fun i => (hM.eigenvalues i : ℂ)) * (Wᴴ * U) :=
    (congrArg (fun Y => Uᴴ * Y * U) h3).trans
      (by simp only [conjTranspose_mul, conjTranspose_conjTranspose, Matrix.mul_assoc])
  rw [e]
  refine key _ _ ?_
  calc Wᴴ * U * (Wᴴ * U)ᴴ = Wᴴ * (U * Uᴴ) * W := by
        simp only [conjTranspose_mul, conjTranspose_conjTranspose, Matrix.mul_assoc]
    _ = 1 := by rw [hU, Matrix.mul_one, mul_eq_one_comm.1 h2]
```

For any unitary $U$, $\sum_i|(U^\dagger MU)_{ii}|\le\|M\|_1$. Insert $M=W\Lambda W^\dagger$ and set $X=W^\dagger U$, which satisfies $XX^\dagger=W^\dagger UU^\dagger W=1$. Then
$$(U^\dagger MU)_{ii}=(X^\dagger\Lambda X)_{ii}=\sum_j\lambda_j|X_{ji}|^2 ,$$
and the triangle inequality followed by an exchange of sums gives
$$\sum_i|(U^\dagger MU)_{ii}|\le\sum_j|\lambda_j|\sum_i|X_{ji}|^2=\sum_j|\lambda_j| .$$
The last step uses $\sum_i|X_{ji}|^2=(XX^\dagger)_{jj}=1$, which is `row`. The statement `key` proves the bound for any real diagonal `d` and unitary `X`, with `norm_sum_le` as the triangle inequality and `Finset.sum_comm` as the exchange; `e` is the substitution, and the final `calc` shows that $X$ is unitary.

```lean
/-- If `P` and `Q` are positive semidefinite and `P - Q` is diagonal with real entries `d`, then
each diagonal entry of `P² - Q²` has modulus at least `d i ^ 2`. -/
theorem sq_le_norm_diag {P Q : Matrix n n ℂ} (hP : P.PosSemidef) (hQ : Q.PosSemidef)
    (d : n → ℝ) (h : P - Q = diagonal fun i => (d i : ℂ)) (i : n) :
    d i ^ 2 ≤ ‖(P ^ 2 - Q ^ 2) i i‖ := by
  have hp : 0 ≤ (P i i).re := (Complex.nonneg_iff.1 hP.diag_nonneg).1
  have hq : 0 ≤ (Q i i).re := (Complex.nonneg_iff.1 hQ.diag_nonneg).1
  have hd : (P i i).re - (Q i i).re = d i := by
    simpa using congrArg Complex.re (congrFun (congrFun h i) i)
  -- P² - Q² = (P - Q) P + Q (P - Q)
  have e : (P ^ 2 - Q ^ 2) i i = d i * P i i + Q i i * d i := by
    have : P ^ 2 - Q ^ 2 = (P - Q) * P + Q * (P - Q) := by
      simp only [pow_two]; noncomm_ring
    rw [this, h, Matrix.add_apply, diagonal_mul, mul_diagonal]
  have r : ((d i : ℂ) * P i i + Q i i * d i).re = d i * ((P i i).re + (Q i i).re) := by
    simp only [Complex.add_re, Complex.mul_re, Complex.ofReal_re, Complex.ofReal_im]; ring
  refine le_trans ?_ (Complex.abs_re_le_norm _)
  rw [e, r, abs_mul, abs_of_nonneg (add_nonneg hp hq), ← sq_abs (d i), pow_two]
  exact mul_le_mul_of_nonneg_left (abs_le.2 ⟨by linarith, by linarith⟩) (abs_nonneg _)
```

Let $P,Q\ge0$ with $P-Q=D=\operatorname{diag}(d_i)$ and $d_i$ real. The claim is $d_i^2\le|(P^2-Q^2)_{ii}|$ for each $i$, although neither $P$ nor $Q$ need be diagonal and they need not commute. Expanding shows $P^2-Q^2=(P-Q)P+Q(P-Q)=DP+QD$, and since $D$ is diagonal,
$$(P^2-Q^2)_{ii}=d_iP_{ii}+Q_{ii}d_i .$$
Write $p=\operatorname{Re}P_{ii}$ and $q=\operatorname{Re}Q_{ii}$. Both are nonnegative, being expectation values of positive operators in a basis state (`hp`, `hq`), and $p-q=d_i$ (`hd`). Hence $|d_i|=|p-q|\le p+q$, and
$$|(P^2-Q^2)_{ii}|\ge|d_i|\,(p+q)\ge d_i^2 .$$
In the code `noncomm_ring` verifies the expansion, `r` takes the real part, `Complex.abs_re_le_norm` bounds that real part by the modulus, and the two `linarith` calls give $-(p+q)\le d_i\le p+q$. This is where positivity does its work.

## The trace inequality

```lean
/-- Powers-Stormer inequality: for positive semidefinite `A` and `B`, `tr((A - B)²)` is at most
the trace norm of `A² - B²`. -/
theorem powers_stormer {A B : Matrix n n ℂ} (hA : A.PosSemidef) (hB : B.PosSemidef) :
    ((A - B) ^ 2).trace.re ≤ traceNorm ((hA.pow 2).isHermitian.sub (hB.pow 2).isHermitian) := by
  -- rotate to the eigenbasis of A - B
  obtain ⟨W, d, h2, h4⟩ : ∃ (W : Matrix n n ℂ) (d : n → ℝ), W * Wᴴ = 1 ∧
      Wᴴ * (A - B) * W = diagonal fun i => (d i : ℂ) := by
    obtain ⟨W, h2, -, h4⟩ := spectral (hA.isHermitian.sub hB.isHermitian)
    exact ⟨W, (hA.isHermitian.sub hB.isHermitian).eigenvalues, h2, h4⟩
  have hsq : ∀ X : Matrix n n ℂ, (Wᴴ * X * W) ^ 2 = Wᴴ * X ^ 2 * W := fun X =>
    calc (Wᴴ * X * W) ^ 2 = Wᴴ * X * (W * Wᴴ) * X * W := by
          simp only [pow_two, Matrix.mul_assoc]
      _ = Wᴴ * X ^ 2 * W := by
          rw [h2]; simp only [pow_two, Matrix.mul_assoc, Matrix.mul_one]
  have tr : ∀ Y : Matrix n n ℂ, (Wᴴ * Y * W).trace = Y.trace := fun Y => by
    rw [trace_mul_cycle, h2, Matrix.one_mul]
  have t : ((A - B) ^ 2).trace = ∑ i, ((d i ^ 2 : ℝ) : ℂ) := by
    rw [← tr ((A - B) ^ 2), ← hsq (A - B), h4, pow_two, diagonal_mul_diagonal, trace_diagonal]
    refine Finset.sum_congr rfl fun i _ => ?_
    push_cast
    ring
  have e : (Wᴴ * A * W) ^ 2 - (Wᴴ * B * W) ^ 2 = Wᴴ * (A ^ 2 - B ^ 2) * W := by
    rw [hsq A, hsq B, Matrix.mul_sub, Matrix.sub_mul]
  rw [Matrix.mul_sub, Matrix.sub_mul] at h4
  rw [t, Complex.re_sum]
  refine le_trans ?_ (sum_norm_diag_le _ W h2)
  refine Finset.sum_le_sum fun i _ => ?_
  rw [Complex.ofReal_re, ← e]
  exact sq_le_norm_diag (hA.conjTranspose_mul_mul_same W) (hB.conjTranspose_mul_mul_same W)
    d h4 i
```

For $A,B\ge0$ of equal size,
$$\operatorname{Re}\operatorname{tr}(A-B)^2\le\|A^2-B^2\|_1 .$$
The argument of `traceNorm` is the proof that $A^2-B^2$ is Hermitian, assembled from the positivity of the two squares. For $N=1$ the statement reads $(a-b)^2\le|a^2-b^2|$ for numbers $a,b\ge0$.

Diagonalise the Hermitian matrix $A-B$ as $W^\dagger(A-B)W=\operatorname{diag}(d_i)$, and set $P=W^\dagger AW$, $Q=W^\dagger BW$. These are positive, and $P-Q=\operatorname{diag}(d_i)$. Because $WW^\dagger=1$, conjugation commutes with squaring (`hsq`) and preserves the trace (`tr`). Therefore $\operatorname{tr}(A-B)^2=\sum_id_i^2$ (`t`) and $P^2-Q^2=W^\dagger(A^2-B^2)W$ (`e`). Summing the entrywise bound,
$$\operatorname{tr}(A-B)^2=\sum_id_i^2\le\sum_i\big|\big(W^\dagger(A^2-B^2)W\big)_{ii}\big|\le\|A^2-B^2\|_1 .$$
The closing lines apply `sum_norm_diag_le` with $U=W$ for the second inequality and `sq_le_norm_diag` term by term for the first, with `conjTranspose_mul_mul_same` supplying the positivity of $P$ and $Q$. The basis diagonalises $A-B$ and in general not $A^2-B^2$, which is why the bound for an arbitrary unitary is used.

## Square roots of states

```lean
/-- For a Hermitian matrix the trace of the square is the squared Frobenius norm. -/
theorem trace_sq_eq_frobSq {X : Matrix n n ℂ} (hX : X.IsHermitian) :
    (X ^ 2).trace = (frobSq X : ℂ) := by
  simp only [pow_two X, Matrix.trace, Matrix.diag_apply, Matrix.mul_apply, frobSq]
  push_cast
  refine Finset.sum_congr rfl fun i _ => Finset.sum_congr rfl fun j _ => ?_
  rw [← hX.apply j i, Complex.star_def, Complex.mul_conj']
```

For Hermitian $X$, $\operatorname{tr}X^2=\sum_{ij}X_{ij}X_{ji}=\sum_{ij}X_{ij}\overline{X_{ij}}=\|X\|_F^2$. The rewrite with `hX.apply j i` is $X_{ji}=\overline{X_{ij}}$. The equation holds between complex numbers, so the trace is real and `.re` in the inequality discards nothing.

```lean
/-- For positive semidefinite `ρ` and `σ`, the squared Frobenius distance of their square roots
is at most the trace norm of `ρ - σ`. -/
theorem frobSq_sqrt_le {ρ σ : Matrix n n ℂ} (hρ : ρ.PosSemidef) (hσ : σ.PosSemidef) :
    frobSq (CFC.sqrt ρ - CFC.sqrt σ) ≤ traceNorm (hρ.isHermitian.sub hσ.isHermitian) := by
  have ha : (CFC.sqrt ρ).PosSemidef := nonneg_iff_posSemidef.1 (CFC.sqrt_nonneg ρ)
  have hb : (CFC.sqrt σ).PosSemidef := nonneg_iff_posSemidef.1 (CFC.sqrt_nonneg σ)
  have key : ∀ (M : Matrix n n ℂ) (h : M.IsHermitian), M = ρ - σ →
      traceNorm h = traceNorm (hρ.isHermitian.sub hσ.isHermitian) := by
    rintro M h rfl; rfl
  have h := powers_stormer ha hb
  rw [trace_sq_eq_frobSq (ha.isHermitian.sub hb.isHermitian), Complex.ofReal_re] at h
  refine h.trans (le_of_eq (key _ _ ?_))
  rw [pow_two, pow_two, CFC.sqrt_mul_sqrt_self ρ (nonneg_iff_posSemidef.2 hρ),
    CFC.sqrt_mul_sqrt_self σ (nonneg_iff_posSemidef.2 hσ)]
```

`CFC.sqrt ρ` is the positive semidefinite square root. For $\rho,\sigma\ge0$, with no condition on the traces,
$$\|\sqrt\rho-\sqrt\sigma\|_F^2\le\|\rho-\sigma\|_1 .$$
Put $A=\sqrt\rho$ and $B=\sqrt\sigma$, which are positive (`ha`, `hb`). The left side of the trace inequality becomes the Frobenius norm, and $A^2-B^2=\rho-\sigma$ by `CFC.sqrt_mul_sqrt_self`. The helper `key` exists because `traceNorm` carries a Hermiticity proof: it says that a matrix equal to $\rho-\sigma$ has the same trace norm.

```lean
/-- For density matrices, `1 - tr(√ρ √σ)` is at most half the trace norm of `ρ - σ`. -/
theorem one_sub_affinity_le {ρ σ : Matrix n n ℂ} (hρ : IsDensity ρ) (hσ : IsDensity σ) :
    1 - (CFC.sqrt ρ * CFC.sqrt σ).trace.re
      ≤ traceNorm (hρ.1.isHermitian.sub hσ.1.isHermitian) / 2 := by
  have ha : (CFC.sqrt ρ).PosSemidef := nonneg_iff_posSemidef.1 (CFC.sqrt_nonneg ρ)
  have hb : (CFC.sqrt σ).PosSemidef := nonneg_iff_posSemidef.1 (CFC.sqrt_nonneg σ)
  have h := frobSq_sqrt_le hρ.1 hσ.1
  have t := trace_sq_eq_frobSq (ha.isHermitian.sub hb.isHermitian)
  -- expand the square and use the unit traces
  rw [pow_two, Matrix.mul_sub, Matrix.sub_mul, Matrix.sub_mul,
    CFC.sqrt_mul_sqrt_self ρ (nonneg_iff_posSemidef.2 hρ.1),
    CFC.sqrt_mul_sqrt_self σ (nonneg_iff_posSemidef.2 hσ.1), trace_sub, trace_sub, trace_sub,
    hρ.2, hσ.2, trace_mul_comm (CFC.sqrt σ)] at t
  have t' := congrArg Complex.re t
  simp only [Complex.sub_re, Complex.one_re, Complex.ofReal_re] at t'
  linarith
```

For density matrices, cyclicity of the trace and the unit traces give
$$\operatorname{tr}(\sqrt\rho-\sqrt\sigma)^2=\operatorname{tr}\rho+\operatorname{tr}\sigma-2\operatorname{tr}\sqrt\rho\sqrt\sigma=2-2\operatorname{tr}\sqrt\rho\sqrt\sigma ,$$
so $1-\operatorname{Re}\operatorname{tr}\sqrt\rho\sqrt\sigma\le\tfrac12\|\rho-\sigma\|_1$. The long `rw` is this expansion, `t'` is its real part, and `linarith` divides by two. The affinity $\operatorname{tr}\sqrt\rho\sqrt\sigma$ is the overlap $\langle\Psi_\rho|\Psi_\sigma\rangle$ of the purifications, so for a finite-level system that overlap is at least one minus the trace distance. It is a different quantity from the fidelity, which is built on the singular values of $\sqrt\rho\sqrt\sigma$.

As a two-level instance with non-commuting states, take
$$A=\begin{pmatrix}0.8&0\\0&0.6\end{pmatrix},\quad B=\begin{pmatrix}0.7&0.1\\0.1&0.7\end{pmatrix},\quad \rho=A^2=\begin{pmatrix}0.64&0\\0&0.36\end{pmatrix},\quad\sigma=B^2=\begin{pmatrix}0.5&0.14\\0.14&0.5\end{pmatrix}.$$
Both $A$ and $B$ have eigenvalues $0.8$ and $0.6$, and both squares have unit trace. All four entries of $A-B$ have modulus $0.1$, so $\|A-B\|_F^2=0.04$ and $d_i=\pm0.1\sqrt2$. Here $\rho-\sigma=1.4\,(A-B)$, with eigenvalues $\pm0.14\sqrt2$, so $\|\rho-\sigma\|_1\approx0.396$ and the bound reads $0.04\le0.396$. The affinity is $0.8\cdot0.7+0.6\cdot0.7=0.98$, and $1-0.98=0.02\le0.198$. These numbers and the purification picture are illustrations that lie beside the theorems and have not passed through the kernel.

## Equality for orthogonal supports

```lean
/-- For positive semidefinite `A` and `B` with `A B = 0`, `tr((A - B)²)` equals the trace norm
of `A² - B²`. -/
theorem eq_of_orthogonal {A B : Matrix n n ℂ} (hA : A.PosSemidef) (hB : B.PosSemidef)
    (hAB : A * B = 0) :
    ((A - B) ^ 2).trace.re = traceNorm ((hA.pow 2).isHermitian.sub (hB.pow 2).isHermitian) := by
  refine le_antisymm (powers_stormer hA hB) ?_
  have hBA : B * A = 0 := by
    have := congrArg conjTranspose hAB
    rwa [conjTranspose_mul, hA.isHermitian.eq, hB.isHermitian.eq, conjTranspose_zero] at this
  have e : (A - B) ^ 2 = A ^ 2 + B ^ 2 := by
    rw [pow_two, Matrix.mul_sub, Matrix.sub_mul, Matrix.sub_mul, hAB, hBA, pow_two, pow_two]
    abel
  obtain ⟨W, h2, -, h4⟩ := spectral ((hA.pow 2).isHermitian.sub (hB.pow 2).isHermitian)
  have tr : (A ^ 2 + B ^ 2).trace = ∑ i, (Wᴴ * (A ^ 2 + B ^ 2) * W) i i := by
    show _ = (Wᴴ * (A ^ 2 + B ^ 2) * W).trace
    rw [trace_mul_cycle, h2, Matrix.one_mul]
  rw [e, tr, Complex.re_sum]
  refine Finset.sum_le_sum fun i _ => ?_
  -- each eigenvalue is a difference of two nonnegative diagonal entries
  have hp : 0 ≤ ((Wᴴ * A ^ 2 * W) i i).re :=
    (Complex.nonneg_iff.1 ((hA.pow 2).conjTranspose_mul_mul_same W).diag_nonneg).1
  have hq : 0 ≤ ((Wᴴ * B ^ 2 * W) i i).re :=
    (Complex.nonneg_iff.1 ((hB.pow 2).conjTranspose_mul_mul_same W).diag_nonneg).1
  have hd := congrArg Complex.re (congrFun (congrFun h4 i) i)
  rw [Matrix.mul_sub, Matrix.sub_mul, Matrix.sub_apply, Complex.sub_re, diagonal_apply_eq,
    Complex.ofReal_re] at hd
  rw [Matrix.mul_add, Matrix.add_mul, Matrix.add_apply, Complex.add_re]
  exact abs_le.2 ⟨by linarith, by linarith⟩
```

If $A,B\ge0$ and $AB=0$, the inequality is an equality. Physically, $AB=0$ says that the two operators act on orthogonal subspaces, as for two perfectly distinguishable states. One direction is `powers_stormer`. For the other, $BA=(AB)^\dagger=0$ (`hBA`), so $(A-B)^2=A^2+B^2$ (`e`). Let $W$ now diagonalise $A^2-B^2$ with eigenvalues $\lambda_i$, and let $p_i,q_i\ge0$ be the diagonal entries of $W^\dagger A^2W$ and $W^\dagger B^2W$. Then $\lambda_i=p_i-q_i$ (`hd`), and
$$\|A^2-B^2\|_1=\sum_i|p_i-q_i|\le\sum_i(p_i+q_i)=\operatorname{tr}(A^2+B^2)=\operatorname{tr}(A-B)^2 .$$
`le_antisymm` joins the two directions. The condition is sufficient and, for $N\ge1$, not necessary: any nonzero positive $A=B$ makes both sides zero while $AB=A^2\neq0$.

```lean
/-- The two basis projectors of a two-level system are positive semidefinite, nonzero, and have
vanishing product. -/
theorem orthogonal_witness :
    (diagonal ![(1 : ℂ), 0]).PosSemidef ∧ (diagonal ![(0 : ℂ), 1]).PosSemidef ∧
      diagonal ![(1 : ℂ), 0] * diagonal ![(0 : ℂ), 1] = 0 ∧
      diagonal ![(1 : ℂ), 0] ≠ 0 ∧ diagonal ![(0 : ℂ), 1] ≠ 0 := by
  refine ⟨posSemidef_diagonal_iff.2 fun i => ?_, posSemidef_diagonal_iff.2 fun i => ?_, ?_,
    fun h => ?_, fun h => ?_⟩
  · fin_cases i <;> simp
  · fin_cases i <;> simp
  · rw [diagonal_mul_diagonal]
    ext i j
    fin_cases i <;> fin_cases j <;> simp
  · simpa using congrFun (congrFun h 0) 0
  · simpa using congrFun (congrFun h 1) 1
```

The projectors $|0\rangle\langle0|=\operatorname{diag}(1,0)$ and $|1\rangle\langle1|=\operatorname{diag}(0,1)$ are positive, nonzero and have product zero, so the equality case includes pairs of nonzero matrices. The tactic `fin_cases` runs through the indices $0$ and $1$. For this pair $A-B=A^2-B^2=\operatorname{diag}(1,-1)$, and each side evaluates to $2$.

## Failure for a negative matrix

```lean
/-- On a nonempty index type, for `A = 1` and `B = -1` the trace norm of `A² - B²` is strictly below
the real part of `tr((A - B)²)`. -/
theorem fails_without_positivity [Nonempty n]
    (h : ((1 : Matrix n n ℂ) ^ 2 - (-1) ^ 2).IsHermitian) :
    traceNorm h < (((1 : Matrix n n ℂ) - (-1)) ^ 2).trace.re := by
  obtain ⟨W, -, -, h4⟩ := spectral h
  have h5 : Wᴴ * ((1 : Matrix n n ℂ) ^ 2 - (-1) ^ 2) * W = 0 := by
    rw [neg_one_sq, one_pow, sub_self, Matrix.mul_zero, Matrix.zero_mul]
  have e : ∀ i, h.eigenvalues i = 0 := fun i => by
    have := congrFun (congrFun (h5.symm.trans h4) i) i
    rw [diagonal_apply_eq, Matrix.zero_apply] at this
    exact_mod_cast this.symm
  have z : traceNorm h = 0 := Finset.sum_eq_zero fun i _ => by rw [e, abs_zero]
  have t : (((1 : Matrix n n ℂ) - (-1)) ^ 2).trace = ((4 * Fintype.card n : ℝ) : ℂ) := by
    rw [sub_neg_eq_add, ← two_smul ℂ (1 : Matrix n n ℂ), smul_pow, one_pow, trace_smul,
      trace_one, smul_eq_mul]
    push_cast
    ring
  have c : (0 : ℝ) < Fintype.card n := by exact_mod_cast Fintype.card_pos
  rw [z, t, Complex.ofReal_re]
  linarith

end

end PowersStormer
```

With $A=1$ and $B=-1$, both Hermitian but only the first positive, $A^2-B^2=0$ (`h5`), so every eigenvalue vanishes (`e`) and the trace norm is zero (`z`). On the other side $(A-B)^2=4\cdot1$ has trace $4N$ (`t`). `[Nonempty n]` demands $N\ge1$, which makes $0<4N$ strict. The hypothesis `h` only supplies the Hermiticity argument of `traceNorm` and is true, since the matrix is zero. Hermiticity alone therefore does not give the inequality in any dimension $N\ge1$.

```lean
#print axioms PowersStormer.powers_stormer
-- 'PowersStormer.powers_stormer' depends on axioms: [propext, Classical.choice, Quot.sound]
#print axioms PowersStormer.one_sub_affinity_le
-- 'PowersStormer.one_sub_affinity_le' depends on axioms: [propext, Classical.choice, Quot.sound]
#print axioms PowersStormer.eq_of_orthogonal
-- 'PowersStormer.eq_of_orthogonal' depends on axioms: [propext, Classical.choice, Quot.sound]
#print axioms PowersStormer.fails_without_positivity
-- 'PowersStormer.fails_without_positivity' depends on axioms: [propext, Classical.choice, Quot.sound]
```
